import Mathlib

/-!
# Diluent for a prescribed adiabatic temperature: corrections to constant heat capacities

A complete, adiabatic, isobaric reaction releases heat w per mole of reaction, warming the products and an inert diluent from the inlet temperature T₀. The permitted temperature rise is v. At temperature T, the products' heat capacity is A + sB(T − T₀) per mole of reaction and the diluent's is g + sk(T − T₀) per mole; s is a bookkeeping factor on the slopes B and k. The energy balance gives the required moles of diluent per mole of reaction, N(s) = (w − Av − sBv²/2)/(gv + skv²/2). Constant heat capacities give N₀ = (w − Av)/(gv); with that amount, the mixture's heat capacity at T₀ is w/v. For the full temperature dependence, the product's vibrations are modelled as harmonic modes, Q being a mode's characteristic temperature. A, B, g, k, w, v, T and Q are positive.
-/

open Real

namespace DiluentForAPrescribedAdiabaticTemperature

/-- The derivative of the required amount of diluent N(s) at s = 0, its first-order correction for the heat capacity slopes, is −v(B + kN₀)/(2g), where N₀ = (w − Av)/(gv). -/
theorem first_order_correction_to_required_diluent (A B g k w v : ℝ) (hA : 0 < A) (hB : 0 < B) (hg : 0 < g) (hk : 0 < k) (hw : 0 < w)
    (hv : 0 < v) (hne : g * v + 0 * k * v ^ 2 / 2 ≠ 0) :
    deriv (fun s ↦ (w - A * v - s * B * v ^ 2 / 2) / (g * v + s * k * v ^ 2 / 2)) 0 = (-v) * (B + k * (w - A * v) / (g * v)) / (2 * g) := by
  have hder : HasDerivAt (fun s ↦ (w - A * v - s * B * v ^ 2 / 2) / (g * v + s * k * v ^ 2 / 2)) _ 0 :=
    (((((hasDerivAt_id' _).mul_const B).mul_const (v ^ 2)).div_const 2).const_sub (w - A * v)).fun_div (((((hasDerivAt_id' _).mul_const k).mul_const (v ^ 2)).div_const 2).const_add (g * v)) (by positivity)
  rw [hder.deriv]
  field_simp
  ring

/-- The derivative with respect to T of Q/(exp(Q/T) − 1), a harmonic mode's molar thermal energy divided by the gas constant, is the Einstein heat capacity function x²eˣ/(eˣ − 1)² at x = Q/T. -/
theorem vibrational_energy_derivative_is_einstein_function (T Q : ℝ) (hT : 0 < T) (hQ : 0 < Q) (hne : exp (Q / T) - 1 ≠ 0)
    (hne1 : (exp (Q / T) - 1) ^ 2 ≠ 0) :
    deriv (fun T ↦ Q / (exp (Q / T) - 1)) T = (Q / T) ^ 2 * exp (Q / T) / (exp (Q / T) - 1) ^ 2 := by
  have hder : HasDerivAt (fun T ↦ Q / (exp (Q / T) - 1)) _ T :=
    (hasDerivAt_const _ Q).fun_div (((hasDerivAt_const _ Q).fun_div (hasDerivAt_id' _) (by positivity)).exp.sub_const 1) hne
  rw [hder.deriv]
  ring

/-- With N₀ moles of a diluent of constant heat capacity and the temperature rise reduced from v by δ = sBv³/(2w), the heat taken up is (w/v)(v − δ) + sB(v − δ)²/2. Its derivative with respect to s vanishes at s = 0, so it equals the reaction heat w to first order in s. -/
theorem outlet_temperature_shift_satisfies_energy_balance_to_first_order (B w v : ℝ) (hB : 0 < B) (hw : 0 < w) (hv : 0 < v) :
    w + deriv (fun s ↦ w / v * (v - s * B * v ^ 3 / (2 * w)) + s * B * (v - s * B * v ^ 3 / (2 * w)) ^ 2 / 2) 0 = w := by
  have hder : HasDerivAt (fun s ↦ w / v * (v - s * B * v ^ 3 / (2 * w)) + s * B * (v - s * B * v ^ 3 / (2 * w)) ^ 2 / 2) _ 0 :=
    ((((((hasDerivAt_id' _).mul_const B).mul_const (v ^ 3)).div_const (2 * w)).const_sub v).const_mul (w / v)).fun_add ((((hasDerivAt_id' _).mul_const B).fun_mul ((((((hasDerivAt_id' _).mul_const B).mul_const (v ^ 3)).div_const (2 * w)).const_sub v).fun_pow 2)).div_const 2)
  rw [hder.deriv]
  field_simp
  ring

end DiluentForAPrescribedAdiabaticTemperature
